import Mathlib

/-!
# Ripple amplitudes under an oblique ion beam: displacement strength and a predicted fourth reading

An ion beam at angle θ to a facet's normal moves material without eroding it. For small slopes the model height h obeys ∂h/∂Φ = Sx ∂²h/∂x² + Sy ∂²h/∂y² − B∇⁴h. Here Φ is the fluence, x runs along the beam's projection and y across it, Sx = C cos 2θ, Sy = C cos²θ, C is the displacement strength and B the relaxation strength.

A reading is ln(final amplitude/initial amplitude) of a sinusoidal corrugation. The readings l1 and l2 belong to wavevectors along x with wavenumbers k and 2k; m1 belongs to a wavevector along y with wavenumber k. The dimensionless unknowns are aS = Φk²Sx, bS = Φk²Sy and zS = Φk⁴B. The model gives l1 = −(aS + zS), l2 = −(4aS + 16zS) and m1 = −(bS + zS). The theorems take the solutions of these equations as hypotheses.
-/

open Real

namespace RippleAmplitudesUnderAnObliqueIon

/-- With aS, bS and zS inferred from the three readings, the combination 2bS − aS, which in the model is Φk²C, equals −2m1 + (8l1 + l2)/12. -/
theorem scaled_displacement_strength_from_readings (l1 l2 m1 aS zS bS : ℝ) (eaS : aS = (l2 - 16 * l1) / 12) (ezS : zS = (4 * l1 - l2) / 12)
    (ebS : bS = (-m1) - zS) :
    2 * bS - aS = (-2) * m1 + (8 * l1 + l2) / 12 := by
  subst ebS ezS eaS
  ring

/-- With bS and zS inferred from the three readings, the model's reading −(4bS + 16zS) for a corrugation with wavevector along y and wavenumber 2k equals 4m1 − 4l1 + l2. -/
theorem predicted_short_perpendicular_reading (l1 l2 m1 zS bS : ℝ) (ezS : zS = (4 * l1 - l2) / 12) (ebS : bS = (-m1) - zS) :
    -(4 * bS + 16 * zS) = 4 * m1 - 4 * l1 + l2 := by
  subst ebS ezS
  ring

end RippleAmplitudesUnderAnObliqueIon
